import Mathlib

/-!
# Sensitivity of inferred local exchange parameters to the orbital exponent in Li⁺

Two electrons, as in Li⁺, share a 1s orbital proportional to exp(−z·r) around a nucleus of charge Zs, in Hartree atomic units. With density ρ, exchange is modelled by the local potential v = −(3α/2)(3ρ/π)^(1/3) and the energy λ∫ρv d³r. Put w = 2αλ and cs = (81/128)(6/π²)^(1/3); the theorems allow any positive cs. The premises are the resulting orbital energy ε = z²/2 − (Zs − 5/4)·z − α·cs·z and total energy E = z² − (2·Zs − 5/4)·z − w·cs·z. Solving these for α and w infers the exchange parameters from given energies and the orbital exponent z. The theorems differentiate these solutions with respect to z at fixed energy, giving the coefficients with which an error in z enters to first order. The symbol en means ε in the first theorem and E in the second.
-/

open Real

namespace SensitivityOfInferredLocalExchangeParameters

/-- For positive z, Zs and cs, the inferred exchange potential strength α = (z/2 − Zs + 5/4 − en/z)/cs has derivative (1/2 + en/z²)/cs with respect to the orbital exponent z at fixed orbital energy en. -/
theorem deriv_inferred_potential_strength_wrt_exponent (z Zs cs en : ℝ) (hz : 0 < z) (hZs : 0 < Zs) (hcs : 0 < cs) :
    deriv (fun z ↦ (z / 2 - Zs + 5 / 4 - en / z) / cs) z = (1 / 2 + en / z ^ 2) / cs := by
  have hder : HasDerivAt (fun z ↦ (z / 2 - Zs + 5 / 4 - en / z) / cs) _ z :=
    (((((hasDerivAt_id' _).div_const 2).sub_const Zs).add_const (5 / 4)).fun_sub ((hasDerivAt_const _ en).fun_div (hasDerivAt_id' _) (by positivity))).div_const cs
  rw [hder.deriv]
  ring

/-- For positive z, Zs and cs, the inferred exchange energy factor w = (z − 2·Zs + 5/4 − en/z)/cs has derivative (1 + en/z²)/cs with respect to the orbital exponent z at fixed total energy en. -/
theorem deriv_inferred_exchange_energy_factor_wrt_exponent (z Zs cs en : ℝ) (hz : 0 < z) (hZs : 0 < Zs) (hcs : 0 < cs) :
    deriv (fun z ↦ (z - 2 * Zs + 5 / 4 - en / z) / cs) z = (1 + en / z ^ 2) / cs := by
  have hder : HasDerivAt (fun z ↦ (z - 2 * Zs + 5 / 4 - en / z) / cs) _ z :=
    ((((hasDerivAt_id' _).sub_const (2 * Zs)).add_const (5 / 4)).fun_sub ((hasDerivAt_const _ en).fun_div (hasDerivAt_id' _) (by positivity))).div_const cs
  rw [hder.deriv]
  ring

end SensitivityOfInferredLocalExchangeParameters
